import Mathlib

/-!
# A void in a copper line with a conducting liner: stress, atom count and resistance

An electric current drives atoms through a copper line with a conducting liner, and a stress-free void has formed. At distance x from the void edge, the copper has the potential V = V1 + V2·x + l1·x² and the stress q1·(V1 − V), positive in tension. Here q1 = eZ*/Ω, where −eZ* is the effective charge of an atom and Ω the atomic volume.

Under pressure p, the trench holding the copper widens by the factor 1 + p/K2 and the volume per atom shrinks by the factor 1 − p/K1. K1 is the bulk modulus of copper, K2 the stiffness of the surroundings.

Copper and liner conduct in parallel, with resistivities rC, rL and cross-sections AC, AL. The line has length Lt, and a void spanning the copper has length lv. Per unit length, intact copper and liner have conductances gC = AC/rC and gL = AL/rL; f is a void fraction of the copper.
-/

open Real

namespace AVoidInACopperLine

/-- For the quadratic potential V, the gradient of the stress q1·(V1 − V) is −q1 times the gradient of V. This is the balance of forces at which the atomic flux vanishes. -/
theorem stress_gradient_balances_electron_wind (x l1 V1 V2 q1 : ℝ) (hx : 0 < x) (hl1 : 0 < l1) (hV1 : 0 < V1) (hV2 : 0 < V2)
    (hq1 : 0 < q1) :
    deriv (fun x ↦ q1 * (V1 - (V1 + V2 * x + l1 * x ^ 2))) x = (-q1) * deriv (fun x ↦ V1 + V2 * x + l1 * x ^ 2) x := by
  have hder1 : HasDerivAt (fun x ↦ q1 * (V1 - (V1 + V2 * x + l1 * x ^ 2))) _ x :=
    (((((hasDerivAt_id' _).const_mul V2).const_add V1).fun_add (((hasDerivAt_id' _).fun_pow 2).const_mul l1)).const_sub V1).const_mul q1
  have hder2 : HasDerivAt (fun x ↦ V1 + V2 * x + l1 * x ^ 2) _ x :=
    (((hasDerivAt_id' _).const_mul V2).const_add V1).fun_add (((hasDerivAt_id' _).fun_pow 2).const_mul l1)
  rw [hder1.deriv, hder2.deriv]
  ring

/-- The number of atoms in a trench element, relative to its value at zero pressure, has the derivative 1/K1 + 1/K2 with respect to p at p = 0. -/
theorem relative_atom_number_deriv_at_zero_pressure (K1 K2 : ℝ) (hK1 : 0 < K1) (hK2 : 0 < K2) (hne : 1 - 0 / K1 ≠ 0) :
    deriv (fun p ↦ (1 + p / K2) / (1 - p / K1)) 0 = 1 / K1 + 1 / K2 := by
  have hder : HasDerivAt (fun p ↦ (1 + p / K2) / (1 - p / K1)) _ 0 :=
    (((hasDerivAt_id' _).div_const K2).const_add 1).fun_div (((hasDerivAt_id' _).div_const K1).const_sub 1) (by positivity)
  rw [hder.deriv]
  ring

/-- When the liner alone conducts over the void length lv, the resistance of the line rises, relative to its intact value, by (lv/Lt)·rL·AC/(rC·AL). -/
theorem relative_resistance_rise_of_spanning_void (rC rL AC AL lv Lt : ℝ) (hrC : 0 < rC) (hrL : 0 < rL) (hAC : 0 < AC) (hAL : 0 < AL)
    (hlv : 0 < lv) (hLt : 0 < Lt) :
    ((Lt - lv) / (AC / rC + AL / rL) + lv * rL / AL) / (Lt / (AC / rC + AL / rL)) - 1 = lv / Lt * rL * AC / (rC * AL) := by
  field_simp
  ring

/-- A line with fully voided copper over the fraction f of its length is compared with one that lacks the fraction f of the copper in every cross-section. The first has the higher mean resistance per length by f·(1 − f)·gC²/(gL·(gC + gL)·(gL + (1 − f)·gC)) if f < 1. -/
theorem resistance_difference_spanning_vs_partial_void (f gC gL : ℝ) (hf : 0 < f) (hgC : 0 < gC) (hgL : 0 < gL) (hne : gL + (1 - f) * gC ≠ 0)
    (hne1 : gL * (gC + gL) * (gL + (1 - f) * gC) ≠ 0) :
    (1 - f) / (gC + gL) + f / gL - 1 / (gL + (1 - f) * gC) = f * (1 - f) * gC ^ 2 / (gL * (gC + gL) * (gL + (1 - f) * gC)) := by
  field_simp
  ring

end AVoidInACopperLine
